import Mathlib

/-!
# Two-interface explosive crystallisation: temperature drop across the liquid and limiting velocity

An amorphous film at temperature T₀ crystallises through a thin travelling liquid layer. The front is planar and steady, and no heat leaves the film. Tms is the crystal's melting temperature and Tals that of the amorphous solid. The heat balance puts the freezing interface at temperature f = T₀ + H/c, with H the net heat of crystallisation and c the heat capacity, both per volume. Both interfaces move at velocity v with linear kinetics: v = b2·(Tms − f) for freezing and v = b1·(Tₐ − Tals) for melting, where b1 and b2 are positive kinetic coefficients. The melting interface therefore needs the temperature Tₐ = Tals + (b2/b1)·(Tms − f). A liquid layer of positive thickness requires Tₐ < f. Ts denotes the weighted mean (b1·Tals + b2·Tms)/(b1 + b2). The theorems are algebraic identities between these quantities.
-/

open Real

namespace TwoInterfaceExplosiveCrystallisationTemperatureDrop

/-- The freezing temperature f minus the melting-interface temperature Tals + (b2/b1)·(Tms − f) required by the kinetic laws equals (b1 + b2)/b1 times the difference f − Ts. -/
theorem temperature_drop_across_liquid_eq (b1 b2 Tms Tals f Ts : ℝ) (hb1 : 0 < b1) (hb2 : 0 < b2) (hTms : 0 < Tms)
    (hTals : 0 < Tals) (hf : 0 < f) (eTs : Ts = (b1 * Tals + b2 * Tms) / (b1 + b2)) :
    f - (Tals + b2 / b1 * (Tms - f)) = (b1 + b2) / b1 * (f - Ts) := by
  subst eTs
  field_simp
  ring

/-- At f = Ts, the velocity b2·(Tms − Ts) given by the freezing law equals b1·b2/(b1 + b2) times the difference Tms − Tals between the crystalline and amorphous melting temperatures. -/
theorem freezing_velocity_at_threshold_temperature_eq (b1 b2 Tms Tals Ts : ℝ) (hb1 : 0 < b1) (hb2 : 0 < b2) (hTms : 0 < Tms) (hTals : 0 < Tals)
    (eTs : Ts = (b1 * Tals + b2 * Tms) / (b1 + b2)) :
    b2 * (Tms - Ts) = b1 * b2 / (b1 + b2) * (Tms - Tals) := by
  subst eTs
  field_simp
  ring

end TwoInterfaceExplosiveCrystallisationTemperatureDrop
